import Mathlib

/-!
# Silicon growth from SiH₄ and SiD₄ with hydrogen desorption

Silicon grows on Si(100) from SiH₄ or SiD₄. Adsorbed hydrogen (H or D) sits in pairs on surface dimers. Silane is captured at empty dimers and leaves one silicon atom and four hydrogen atoms; hydrogen leaves only by desorption of pairs.

For SiH₄ and SiD₄, aH and aD are the silane molecules captured per site and time on a hydrogen-free surface, kH and kD the probabilities per time that an occupied dimer loses its pair, and rH and rD the steady growth rates in silicon atoms per site and time. The coverage is the occupied fraction of sites: under SiH₄ it is y at time zero, tht at time t and tinf in the steady state.

In the last theorem, b is 1/(k_BT), y is instead the effective desorption barrier with all vibrations in their ground states, and exp(−b·y)/b is the desorption rate constant times Planck's constant.
-/

open Real

namespace SiliconGrowthFromSihAndSid

/-- A coverage that relaxes exponentially from its initial value to the steady value, with rate 4aH + kH, satisfies the hydrogen balance. Its time derivative is the supply 4aH(1 − tht) from captured silane minus the desorption loss kH·tht. -/
theorem relaxing_coverage_satisfies_hydrogen_balance (y t aH kH tinf tht : ℝ) (hy : 0 < y) (ht : 0 < t) (haH : 0 < aH) (hkH : 0 < kH)
    (etinf : tinf = 4 * aH / (4 * aH + kH))
    (etht : tht = tinf + (y - tinf) * exp ((-(4 * aH + kH)) * t)) :
    deriv (fun t ↦ 4 * aH / (4 * aH + kH) + (y - 4 * aH / (4 * aH + kH)) * exp ((-(4 * aH + kH)) * t)) t = 4 * aH * (1 - tht) - kH * tht := by
  subst etht etinf
  have hder : HasDerivAt (fun t ↦ 4 * aH / (4 * aH + kH) + (y - 4 * aH / (4 * aH + kH)) * exp ((-(4 * aH + kH)) * t)) _ t :=
    (((hasDerivAt_id' _).const_mul (-(4 * aH + kH))).exp.const_mul (y - 4 * aH / (4 * aH + kH))).const_add (4 * aH / (4 * aH + kH))
  rw [hder.deriv]
  field_simp
  ring

/-- The ratio of the steady growth rates from SiH₄ and SiD₄ is a weighted mean of the capture ratio aH/aD and the desorption ratio kH/kD. The weight of the desorption ratio is the steady coverage under SiH₄. -/
theorem growth_ratio_eq_weighted_mean_of_capture_and_desorption_ratios (aH aD kH kD rD rH tinf : ℝ) (haH : 0 < aH) (haD : 0 < aD) (hkH : 0 < kH) (hkD : 0 < kD)
    (erD : rD = aD * kD / (4 * aD + kD)) (erH : rH = aH * kH / (4 * aH + kH))
    (etinf : tinf = 4 * aH / (4 * aH + kH)) :
    rH / rD = (1 - tinf) * aH / aD + tinf * kH / kD := by
  subst etinf erH erD
  field_simp
  ring

/-- The apparent activation energy of desorption, defined as the negative derivative of the logarithm of the rate constant with respect to 1/(k_BT), is the effective barrier plus k_BT. -/
theorem apparent_activation_energy_eq_barrier_add_thermal_energy (b y : ℝ) (hb : 0 < b) (hy : 0 < y) :
    -deriv (fun b ↦ log (exp ((-b) * y) / b)) b = y + 1 / b := by
  have hder : HasDerivAt (fun b ↦ log (exp ((-b) * y) / b)) _ b :=
    (((hasDerivAt_id' _).fun_neg.mul_const y).exp.fun_div (hasDerivAt_id' _) (by positivity)).log (by positivity)
  rw [hder.deriv]
  field_simp
  ring

end SiliconGrowthFromSihAndSid
